import Mathlib

/-!
# Waveform error bounds for two logic cells in series

Two cells in series each drive a constant load C. Each output voltage V obeys C dV/dt = −I(V_in, V), where V_in is the input voltage, ∂I/∂V ≥ g > 0 and |∂I/∂V_in| ≤ g_m. A model replaces each current I by a table with error at most d. The first cell's input is exact, and both modelled outputs start without error.

At time t after the start, the voltage error of the first cell is at most B = (d/g)(1 − e⁻ˣ), and that of the second is at most B + K. The part K = (g_m d/g²)(1 − (1 + x)e⁻ˣ) comes from the error in the second cell's input. The symbol x in the theorems is the dimensionless time gt/C.
-/

open Real

namespace WaveformErrorBoundsForTwoLogic

/-- For x > 0, the ratio K/B of the two parts of the second cell's error bound, divided by g_m/g, equals 1 − x/(eˣ − 1). -/
theorem input_error_bound_ratio (x : ℝ) (hx : 0 < x) (hne : 1 - exp (-x) ≠ 0) (hne1 : exp x - 1 ≠ 0) :
    (1 - (1 + x) * exp (-x)) / (1 - exp (-x)) = 1 - x / (exp x - 1) := by
  simp only [Real.exp_add, Real.exp_sub, Real.exp_neg]
  field_simp
  ring

/-- For x > 0, the term x/(eˣ − 1), which is subtracted from 1 in the ratio of the bounds, has the derivative (eˣ − 1 − x eˣ)/(eˣ − 1)² with respect to the dimensionless time x. -/
theorem deriv_subtracted_term_in_bound_ratio (x : ℝ) (hx : 0 < x) (hne : exp x - 1 ≠ 0) (hne1 : (exp x - 1) ^ 2 ≠ 0) :
    deriv (fun x ↦ x / (exp x - 1)) x = (exp x - 1 - x * exp x) / (exp x - 1) ^ 2 := by
  have hder : HasDerivAt (fun x ↦ x / (exp x - 1)) _ x :=
    (hasDerivAt_id' _).fun_div ((hasDerivAt_id' _).exp.sub_const 1) hne
  rw [hder.deriv]
  ring

end WaveformErrorBoundsForTwoLogic
